import Mathlib

/-!
# The thermal wavelength of a free particle: box levels and imaginary-time slices

A free particle of mass m (mass) at inverse temperature β = 1/(k_BT) (bb) has Hamiltonian H = −D∇², where D = ħ²/(2m) (Dc), ħ (hb) is the reduced Planck constant and h = 2πħ. Its thermal wavelength is λ = h/√(2πmk_BT). In d dimensions the kernel of exp(−βH) is λ^(−d)·exp(−πs²/λ²), with s the distance between its two points; this is taken as given.

In a periodic cube of side L (sx), each wave-vector component is 2πn/L with integer n and contributes D(2πn/L)² to the energy. In the path integral, the imaginary time ħβ is cut into N slices of duration Δτ = ħβ/N, each having the kernel above with λ² replaced by λ²/N. The symbol Ns stands for n in the box theorem and for N in the slice theorem. All variables are positive reals.
-/

open Real

namespace TheThermalWavelengthOfAFree

/-- In a periodic box of side L, the contribution βD(2πn/L)² of one wave-vector component to β times the energy equals πn²λ²/L², with λ² = 4πDβ. -/
theorem periodic_box_level_exponent_in_thermal_wavelength (sx bb Dc Ns : ℝ) (hsx : 0 < sx) (hbb : 0 < bb) (hDc : 0 < Dc) (hNs : 0 < Ns) :
    bb * Dc * (2 * π * Ns / sx) ^ 2 = π * Ns ^ 2 * (4 * π * Dc * bb) / sx ^ 2 := by
  ring

/-- The coefficient πN/λ² of −s² in the exponent of one imaginary-time slice equals m/(2ħΔτ), with λ² = 2πħ²β/m and Δτ = ħβ/N. -/
theorem slice_gaussian_coefficient_eq_kinetic_action_coefficient (bb hb mass Ns : ℝ) (hbb : 0 < bb) (hhb : 0 < hb) (hmass : 0 < mass) (hNs : 0 < Ns) :
    π * Ns / (2 * π * hb ^ 2 * bb / mass) = mass / (2 * hb * (hb * bb / Ns)) := by
  field_simp

end TheThermalWavelengthOfAFree
